import Mathlib

/-!
# Current, kinematic waves and fronts of the asymmetric exclusion process on a ring

In the asymmetric simple exclusion process, particles hop to empty neighbouring sites at rate p rightward and q leftward; vs = p−q > 0. On a large ring in local equilibrium, density r obeys a conservation law with current Jf = vs·r·(1−r), taken as given. Positions are in lattice spacings; t is time. Densities and t are assumed positive. A front or fan has densities rl (left) and rr (right), currents Jl, Jr and wave velocities cl, cr; sfr is the front velocity. Further, x is a characteristic's starting position, rm the mean density, and y the position in the frame moving at vs·(1−2·rm). In the equivalent growth model, particles are downward and holes upward steps of height bb, with column spacing aa. Surface slope z corresponds to density (1−aa·z/bb)/2, and each right hop raises a column by 2·bb.
-/

open Real

namespace CurrentKinematicWavesAndFrontsOf

/-- The kinematic wave velocity, the derivative of the current vs·r·(1−r) with respect to the density r, equals vs·(1−2r). -/
theorem wave_velocity_from_current (vs r : ℝ) (hvs : 0 < vs) (hr : 0 < r) :
    deriv (fun r ↦ vs * r * (1 - r)) r = vs * (1 - 2 * r) := by
  have hder : HasDerivAt (fun r ↦ vs * r * (1 - r)) _ r :=
    ((hasDerivAt_id' _).const_mul vs).fun_mul ((hasDerivAt_id' _).const_sub 1)
  rw [hder.deriv]
  ring

/-- The kinematic wave velocity minus the mean particle velocity Jf/r equals −vs·r, so the wave moves backward relative to the particles. -/
theorem wave_velocity_relative_to_particles (vs r Jf : ℝ) (hvs : 0 < vs) (hr : 0 < r) (eJf : Jf = vs * r * (1 - r)) :
    deriv (fun r ↦ vs * r * (1 - r)) r - Jf / r = (-vs) * r := by
  subst eJf
  have hder : HasDerivAt (fun r ↦ vs * r * (1 - r)) _ r :=
    ((hasDerivAt_id' _).const_mul vs).fun_mul ((hasDerivAt_id' _).const_sub 1)
  rw [hder.deriv]
  field_simp
  ring

/-- For the initial density 1/2 + (sin x)/50, take the characteristic starting at x > 0. The x-derivative of its density divided by the x-derivative of its position at time t equals ((cos x)/50)/(1 − 2·vs·t·(cos x)/50), provided the denominators are nonzero. -/
theorem density_gradient_along_characteristic_for_sine_profile (vs x t : ℝ) (hvs : 0 < vs) (hx : 0 < x) (ht : 0 < t)
    (hne : deriv (fun x ↦ x + vs * (1 - 2 * (1 / 2 + sin x / 50)) * t) x ≠ 0)
    (hne1 : 1 - 2 * vs * t * cos x / 50 ≠ 0) :
    deriv (fun x ↦ 1 / 2 + sin x / 50) x / deriv (fun x ↦ x + vs * (1 - 2 * (1 / 2 + sin x / 50)) * t) x = cos x / 50 / (1 - 2 * vs * t * cos x / 50) := by
  have hder1 : HasDerivAt (fun x ↦ 1 / 2 + sin x / 50) _ x :=
    ((hasDerivAt_id' _).sin.div_const 50).const_add (1 / 2)
  have hder2 : HasDerivAt (fun x ↦ x + vs * (1 - 2 * (1 / 2 + sin x / 50)) * t) _ x :=
    (hasDerivAt_id' _).fun_add (((((((hasDerivAt_id' _).sin.div_const 50).const_add (1 / 2)).const_mul 2).const_sub 1).const_mul vs).mul_const t)
  rw [hder1.deriv, hder2.deriv]
  ring

/-- With the front velocity sfr = vs·(1−rl−rr), the net inflow Jl − Jr equals sfr·(rl−rr), as particle conservation across the front requires. -/
theorem front_velocity_satisfies_jump_condition (vs rl rr Jl Jr sfr : ℝ) (hvs : 0 < vs) (hrl : 0 < rl) (hrr : 0 < rr)
    (eJl : Jl = vs * rl * (1 - rl)) (eJr : Jr = vs * rr * (1 - rr))
    (esfr : sfr = vs * (1 - rl - rr)) :
    Jl - Jr = sfr * (rl - rr) := by
  subst esfr eJr eJl
  ring

/-- The front velocity vs·(1−rl−rr) is the arithmetic mean of the wave velocities on its two sides. -/
theorem front_velocity_is_mean_of_wave_velocities (vs rl rr cl cr sfr : ℝ) (hvs : 0 < vs) (hrl : 0 < rl) (hrr : 0 < rr)
    (ecl : cl = vs * (1 - 2 * rl)) (ecr : cr = vs * (1 - 2 * rr))
    (esfr : sfr = vs * (1 - rl - rr)) :
    sfr = (cl + cr) / 2 := by
  subst esfr ecr ecl
  ring

/-- The wave velocity on the left of a front minus the front velocity equals vs·(rr−rl). -/
theorem left_wave_velocity_relative_to_front (vs rl rr cl sfr : ℝ) (hvs : 0 < vs) (hrl : 0 < rl) (hrr : 0 < rr)
    (ecl : cl = vs * (1 - 2 * rl)) (esfr : sfr = vs * (1 - rl - rr)) :
    cl - sfr = vs * (rr - rl) := by
  subst esfr ecl
  ring

/-- In the frame of the front, the current at density r minus the current at density rl, Jf − Jl − sfr·(r−rl), equals vs·(r−rl)·(rr−r). -/
theorem current_difference_in_front_frame_factorizes (vs r rl rr Jf Jl sfr : ℝ) (hvs : 0 < vs) (hr : 0 < r) (hrl : 0 < rl) (hrr : 0 < rr)
    (eJf : Jf = vs * r * (1 - r)) (eJl : Jl = vs * rl * (1 - rl))
    (esfr : sfr = vs * (1 - rl - rr)) :
    Jf - Jl - sfr * (r - rl) = vs * (r - rl) * (rr - r) := by
  subst esfr eJl eJf
  ring

/-- The rarefaction fan density (1 − position/(vs·t))/2 takes the value rl at the fan's left edge, the position cl·t. -/
theorem fan_density_matches_at_left_edge (vs t rl cl : ℝ) (hvs : 0 < vs) (ht : 0 < t) (hrl : 0 < rl)
    (ecl : cl = vs * (1 - 2 * rl)) :
    (1 - cl * t / (vs * t)) / 2 = rl := by
  subst ecl
  field_simp
  ring

/-- At the position y + vs·(1−2·rm)·t, with y > 0, the rarefaction fan density equals rm − y/(2·vs·t). -/
theorem fan_density_in_moving_frame (vs t y rm : ℝ) (hvs : 0 < vs) (ht : 0 < t) (hy : 0 < y) (hrm : 0 < rm) :
    (1 - (y + vs * (1 - 2 * rm) * t) / (vs * t)) / 2 = rm - y / (2 * vs * t) := by
  field_simp
  ring

/-- For a surface of slope z > 0, the large-ring growth velocity, 2·bb times the current at density (1−aa·z/bb)/2, equals (bb·vs/2)·(1 − (aa·z/bb)²). -/
theorem growth_velocity_in_terms_of_slope (vs z aa bb : ℝ) (hvs : 0 < vs) (hz : 0 < z) (haa : 0 < aa) (hbb : 0 < bb) :
    2 * bb * (vs * ((1 - aa * z / bb) / 2) * (1 - (1 - aa * z / bb) / 2)) = bb * vs / 2 * (1 - (aa * z / bb) ^ 2) := by
  ring

/-- At slope z > 0, minus the derivative of the growth velocity with respect to z equals aa²·vs·z/bb, the kinematic wave velocity in physical length units. -/
theorem negative_slope_derivative_of_growth_velocity (vs z aa bb : ℝ) (hvs : 0 < vs) (hz : 0 < z) (haa : 0 < aa) (hbb : 0 < bb) :
    -deriv (fun z ↦ bb * vs / 2 * (1 - (aa * z / bb) ^ 2)) z = aa ^ 2 * vs * z / bb := by
  have hder : HasDerivAt (fun z ↦ bb * vs / 2 * (1 - (aa * z / bb) ^ 2)) _ z :=
    (((((hasDerivAt_id' _).const_mul aa).div_const bb).fun_pow 2).const_sub 1).const_mul (bb * vs / 2)
  rw [hder.deriv]
  grind

end CurrentKinematicWavesAndFrontsOf
